import Mathlib

/-!
# Sharing a fixed pitch between gate and dielectric: the RC of stacked word lines

Stacked word lines (length L, width w, resistivity rho) repeat at pitch h. Each gate slot, of height a, holds metal of thickness m = a−2d between two liners, each of thickness d. The dielectric has thickness s = h−a and permittivity eps, and H = h−2d = m+s. Unless stated otherwise, liners belong to the electrode but carry no current along the line, and capacitance is only to the two neighbouring planes, held at fixed potentials, without edge fields: R = rho·L/(w·m), C = 2·eps·w·L/s. RCs is R·C, RCm is 8·rho·eps·L²/(h−2d)², and u = 2(a−h/2−d)/(h−2d) measures the departure from slot height h/2+d. In variants, eta is metal resistivity divided by liner resistivity, q is eps divided by an insulating liner's permittivity, and RCg is R·C including an additional capacitance kappa·a per unit length to the vertical channels.
-/

open Real

namespace SharingAFixedPitchBetweenGate

/-- The product of the line's resistance and interplane capacitance is 2·rho·eps·L²/((a−2d)(h−a)), in which the width w has cancelled. -/
theorem rc_in_terms_of_slot_height (h d a w L rho eps RCs : ℝ) (hh : 0 < h) (hd : 0 < d) (ha : 0 < a) (hw : 0 < w)
    (hL : 0 < L) (hrho : 0 < rho) (heps : 0 < eps) (hne : w * (a - 2 * d) ≠ 0)
    (hne1 : h - a ≠ 0) (hne2 : (a - 2 * d) * (h - a) ≠ 0)
    (eRCs : RCs = rho * L / (w * (a - 2 * d)) * (2 * eps * w * L / (h - a))) :
    RCs = 2 * rho * eps * L ^ 2 / ((a - 2 * d) * (h - a)) := by
  subst eRCs
  field_simp

/-- The product of the metal and dielectric thicknesses equals (h−2d)²/4 minus the square of the slot height's departure from h/2+d. -/
theorem thickness_product_completed_square (h d a : ℝ) (hh : 0 < h) (hd : 0 < d) (ha : 0 < a) :
    (a - 2 * d) * (h - a) = (h - 2 * d) ^ 2 / 4 - (a - h / 2 - d) ^ 2 := by
  ring

/-- The derivative of RC with respect to the slot height a, divided by RC, is −1/m + 1/s, where m = a−2d and s = h−a. -/
theorem rc_log_derivative_in_slot_height (h d a w L rho eps RCs : ℝ) (hh : 0 < h) (hd : 0 < d) (ha : 0 < a) (hw : 0 < w)
    (hL : 0 < L) (hrho : 0 < rho) (heps : 0 < eps) (hne : w * (a - 2 * d) ≠ 0)
    (hne1 : h - a ≠ 0) (hne2 : RCs ≠ 0) (hne3 : a - 2 * d ≠ 0)
    (eRCs : RCs = rho * L / (w * (a - 2 * d)) * (2 * eps * w * L / (h - a))) :
    deriv (fun a ↦ rho * L / (w * (a - 2 * d)) * (2 * eps * w * L / (h - a))) a / RCs = (-1) / (a - 2 * d) + 1 / (h - a) := by
  subst eRCs
  have hder : HasDerivAt (fun a ↦ rho * L / (w * (a - 2 * d)) * (2 * eps * w * L / (h - a))) _ a :=
    ((hasDerivAt_const _ (rho * L)).fun_div (((hasDerivAt_id' _).sub_const (2 * d)).const_mul w) hne).fun_mul ((hasDerivAt_const _ (2 * eps * w * L)).fun_div ((hasDerivAt_id' _).const_sub h) hne1)
  rw [hder.deriv]
  field_simp
  ring

/-- At the slot height h/2+d, where metal and dielectric are equally thick, RC equals RCm = 8·rho·eps·L²/(h−2d)². -/
theorem rc_at_equal_metal_and_dielectric_thickness (h d w L rho eps RCm : ℝ) (hh : 0 < h) (hd : 0 < d) (hw : 0 < w) (hL : 0 < L)
    (hrho : 0 < rho) (heps : 0 < eps) (hne : (h - 2 * d) ^ 2 ≠ 0)
    (hne1 : w * (h / 2 + d - 2 * d) ≠ 0) (hne2 : h - (h / 2 + d) ≠ 0)
    (eRCm : RCm = 8 * rho * eps * L ^ 2 / (h - 2 * d) ^ 2) :
    rho * L / (w * (h / 2 + d - 2 * d)) * (2 * eps * w * L / (h - (h / 2 + d))) = RCm := by
  subst eRCm
  field_simp
  ring

/-- At the slot height h/2+d+u(h−2d)/2, with u positive, RC equals RCm/(1−u²). -/
theorem rc_at_relative_departure_from_equal_thickness (h d w L rho eps u RCm : ℝ) (hh : 0 < h) (hd : 0 < d) (hw : 0 < w) (hL : 0 < L)
    (hrho : 0 < rho) (heps : 0 < eps) (hu : 0 < u) (hne : (h - 2 * d) ^ 2 ≠ 0)
    (hne1 : w * (h / 2 + d + u * (h - 2 * d) / 2 - 2 * d) ≠ 0)
    (hne2 : h - (h / 2 + d + u * (h - 2 * d) / 2) ≠ 0) (hne3 : 1 - u ^ 2 ≠ 0)
    (eRCm : RCm = 8 * rho * eps * L ^ 2 / (h - 2 * d) ^ 2) :
    rho * L / (w * (h / 2 + d + u * (h - 2 * d) / 2 - 2 * d)) * (2 * eps * w * L / (h - (h / 2 + d + u * (h - 2 * d) / 2))) = RCm / (1 - u ^ 2) := by
  subst eRCm
  grind

/-- At fixed liner thickness, the logarithmic derivative of RCm with respect to the pitch, (h/RCm)·∂RCm/∂h, is −2h/(h−2d). -/
theorem equal_thickness_rc_log_derivative_in_pitch (h d L rho eps RCm : ℝ) (hh : 0 < h) (hd : 0 < d) (hL : 0 < L) (hrho : 0 < rho)
    (heps : 0 < eps) (hne : (h - 2 * d) ^ 2 ≠ 0) (hne1 : RCm ≠ 0) (hne2 : h - 2 * d ≠ 0)
    (eRCm : RCm = 8 * rho * eps * L ^ 2 / (h - 2 * d) ^ 2) :
    h * deriv (fun h ↦ 8 * rho * eps * L ^ 2 / (h - 2 * d) ^ 2) h / RCm = (-2) * h / (h - 2 * d) := by
  subst eRCm
  have hder : HasDerivAt (fun h ↦ 8 * rho * eps * L ^ 2 / (h - 2 * d) ^ 2) _ h :=
    (hasDerivAt_const _ (8 * rho * eps * L ^ 2)).fun_div (((hasDerivAt_id' _).sub_const (2 * d)).fun_pow 2) hne
  rw [hder.deriv]
  field_simp
  ring

/-- At the slot height h/2+(1−eta)d, chosen for a liner that shares the current along the line, the dielectric thickness exceeds the metal thickness by 2·eta·d. -/
theorem dielectric_excess_over_metal_with_conducting_liner (h d eta : ℝ) (hh : 0 < h) (hd : 0 < d) (heta : 0 < eta) :
    h - (h / 2 + (1 - eta) * d) - (h / 2 + (1 - eta) * d - 2 * d) = 2 * eta * d := by
  ring

/-- The time constant 2(rho/eta)·d·eps/s for charging the dielectric through two liners, divided by the line's RC, equals d·m/(eta·L²). -/
theorem liner_time_constant_over_line_rc (d m s L rho eps eta : ℝ) (hd : 0 < d) (hm : 0 < m) (hs : 0 < s) (hL : 0 < L)
    (hrho : 0 < rho) (heps : 0 < eps) (heta : 0 < eta) :
    2 * (rho / eta) * d * eps / s / (2 * rho * eps * L ^ 2 / (m * s)) = d * m / (eta * L ^ 2) := by
  field_simp

/-- With insulating liners, the metal thickness times the effective gap h−a+2d·q equals (h−2d+2d·q)²/4 minus the square of the slot height's departure from h/2+d+d·q. -/
theorem insulating_liner_thickness_product_completed_square (h d a q : ℝ) (hh : 0 < h) (hd : 0 < d) (ha : 0 < a) (hq : 0 < q) :
    (a - 2 * d) * (h - a + 2 * d * q) = (h - 2 * d + 2 * d * q) ^ 2 / 4 - (a - h / 2 - d - d * q) ^ 2 := by
  ring

/-- With the channel capacitance included, RC is the interplane term 2·rho·eps·L²/(m(H−m)) plus the channel term (rho·kappa·L²/w)(1+2d/m). -/
theorem rc_with_channel_capacitance (d m H w L rho eps kappa RCg : ℝ) (hd : 0 < d) (hm : 0 < m) (hH : 0 < H) (hw : 0 < w)
    (hL : 0 < L) (hrho : 0 < rho) (heps : 0 < eps) (hkappa : 0 < kappa) (hne : H - m ≠ 0)
    (hne1 : m * (H - m) ≠ 0)
    (eRCg : RCg = rho * L / (w * m) * L * (2 * eps * w / (H - m) + kappa * (m + 2 * d))) :
    RCg = 2 * rho * eps * L ^ 2 / (m * (H - m)) + rho * kappa * L ^ 2 / w * (1 + 2 * d / m) := by
  subst eRCg
  field_simp

/-- With the channel capacitance included, the derivative of RC with respect to the metal thickness m, at fixed H and d, is 2·rho·eps·L²/m² times the difference (2m−H)/(H−m)² − kappa·d/(eps·w). -/
theorem rc_with_channel_capacitance_derivative_in_metal_thickness (d m H w L rho eps kappa : ℝ) (hd : 0 < d) (hm : 0 < m) (hH : 0 < H) (hw : 0 < w)
    (hL : 0 < L) (hrho : 0 < rho) (heps : 0 < eps) (hkappa : 0 < kappa) (hne : H - m ≠ 0)
    (hne1 : (H - m) ^ 2 ≠ 0) :
    deriv (fun m ↦ rho * L / (w * m) * L * (2 * eps * w / (H - m) + kappa * (m + 2 * d))) m = 2 * rho * eps * L ^ 2 / m ^ 2 * ((2 * m - H) / (H - m) ^ 2 - kappa * d / (eps * w)) := by
  have hder : HasDerivAt (fun m ↦ rho * L / (w * m) * L * (2 * eps * w / (H - m) + kappa * (m + 2 * d))) _ m :=
    (((hasDerivAt_const _ (rho * L)).fun_div ((hasDerivAt_id' _).const_mul w) (by positivity)).mul_const L).fun_mul (((hasDerivAt_const _ (2 * eps * w)).fun_div ((hasDerivAt_id' _).const_sub H) hne).fun_add (((hasDerivAt_id' _).add_const (2 * d)).const_mul kappa))
  rw [hder.deriv]
  field_simp
  ring

/-- At fixed H, the derivative of (H−2s)/s², which is (m−s)/s², with respect to the dielectric thickness s is −2(H−s)/s³. -/
theorem thickness_imbalance_derivative_in_dielectric_thickness (s H : ℝ) (hs : 0 < s) (hH : 0 < H) :
    deriv (fun s ↦ (H - 2 * s) / s ^ 2) s = (-2) * (H - s) / s ^ 3 := by
  have hder : HasDerivAt (fun s ↦ (H - 2 * s) / s ^ 2) _ s :=
    (((hasDerivAt_id' _).const_mul 2).const_sub H).fun_div ((hasDerivAt_id' _).fun_pow 2) (by positivity)
  rw [hder.deriv]
  field_simp
  ring

end SharingAFixedPitchBetweenGate
